import Mathlib

/-!
# Linear pair energies summed over a shell: a faulty trial formula for dⁿ and the term formula for pⁿ

Consider n equivalent electrons of orbital angular momentum l, with first-order Coulomb repulsion and no spin–orbit coupling. L and Sp are the total orbital and spin quantum numbers. Summed over pairs, l₁·l₂ gives [L(L+1) − n·l(l+1)]/2 and s₁·s₂ gives [Sp(Sp+1) − 3n/4]/2, with ħ = 1.

For d electrons, A, B, C are Racah's parameters. The trial pair energy al + be·(l₁·l₂) + ga·(s₁·s₂) is fitted to the d² terms ¹G, ³F and ³P; Ew is its sum over pairs. This trial form is wrong for ¹D and ¹S, so Ew is not in general the dⁿ term energy.

For p electrons, F0 = F⁰ and F2 = F²/25, where F⁰ and F² are Slater integrals. The pair energy F0 − F2(5 + 3 l₁·l₂ + 12 s₁·s₂) holds for all pair terms, and Ep is the pⁿ term energy.
-/

open Real

namespace LinearPairEnergiesSummedOverA

/-- For positive A, B, C, n, L and Sp, the faulty trial pair energy with al = A − 2B + C/2, be = −3B and ga = −24B − 2C has a pair sum that equals Ew = n(n−1)·al/2 − (3/2)B[L(L+1) − 6n] − (12B + C)[Sp(Sp+1) − 3n/4]. -/
theorem d_shell_trial_pair_sum_closed_form (A B C n L Sp al Ew be ga : ℝ) (hA : 0 < A) (hB : 0 < B) (hC : 0 < C) (hn : 0 < n)
    (hL : 0 < L) (hSp : 0 < Sp) (eal : al = A - 2 * B + C / 2)
    (eEw : Ew = n * (n - 1) / 2 * al - 3 / 2 * B * (L * (L + 1) - 6 * n) - (12 * B + C) * (Sp * (Sp + 1) - 3 * n / 4))
    (ebe : be = (-3) * B) (ega : ga = (-24) * B - 2 * C) :
    al * n * (n - 1) / 2 + be * (L * (L + 1) - 6 * n) / 2 + ga * (Sp * (Sp + 1) - 3 * n / 4) / 2 = Ew := by
  subst ega ebe eEw eal
  ring

/-- For a single d electron (n = 1, L = 2, Sp = 1/2), adding the trial expression Ew to A leaves A unchanged, so the expression is zero. -/
theorem d_shell_trial_formula_vanishes_for_one_electron (A B C : ℝ) (hA : 0 < A) (hB : 0 < B) (hC : 0 < C) :
    1 * (1 - 1) / 2 * (A - 2 * B + C / 2) - 3 / 2 * B * (2 * (2 + 1) - 6 * 1) - (12 * B + C) * (1 / 2 * (1 / 2 + 1) - 3 * 1 / 4) + A = A := by
  ring

/-- For positive F0, F2, n, L and Sp, the constant, orbital and spin parts of the p-shell pair energy, each summed over pairs, add up to Ep = n(n−1)F0/2 + F2[(5/2)n(4−n) − (3/2)L(L+1) − 6Sp(Sp+1)]. -/
theorem p_shell_pair_sum_closed_form (F0 F2 n L Sp Ep : ℝ) (hF0 : 0 < F0) (hF2 : 0 < F2) (hn : 0 < n) (hL : 0 < L)
    (hSp : 0 < Sp)
    (eEp : Ep = n * (n - 1) / 2 * F0 + F2 * (5 / 2 * n * (4 - n) - 3 / 2 * L * (L + 1) - 6 * Sp * (Sp + 1))) :
    n * (n - 1) / 2 * (F0 - 5 * F2) - 3 * F2 * (L * (L + 1) - 2 * n) / 2 - 12 * F2 * (Sp * (Sp + 1) - 3 * n / 4) / 2 = Ep := by
  subst eEp
  ring

end LinearPairEnergiesSummedOverA
